import Mathlib

/-!
# Electron transport through a graded transistor base

Electrons cross the p-type base of an n-p-n transistor. Boltzmann statistics and the Einstein relation hold, the hole density equals the acceptor density, the hole current is zero and recombination is neglected. x is the distance from the emitter edge, w the base width, vt = kT/q the thermal voltage; p0 and Nx are the acceptor densities at the emitter edge and at x. b is the natural logarithm of the emitter-edge to collector-edge doping ratio. c0 is the emitter-edge band gap and g the gap's drop across the base, both divided by kT. a is the conduction-band edge's drop across the base divided by kT (a = b for uniform gap). d is the electron diffusion coefficient, phi the electron flux towards the collector, nx the electron density at x, and thp the x-derivative of an electron's mean remaining time to the collector edge.
-/

open Real

namespace ElectronTransportThroughAGradedTransistor

/-- For an exponential acceptor profile in a base of uniform gap, the field at zero hole current, vt times the relative doping gradient, equals −vt·a/w at every position. -/
theorem field_of_exponential_doping_profile (x w a p0 vt Nx : ℝ) (hx : 0 < x) (hw : 0 < w) (ha : 0 < a) (hp0 : 0 < p0) (hvt : 0 < vt)
    (eNx : Nx = p0 * exp ((-a) * x / w)) :
    vt * deriv (fun x ↦ p0 * exp ((-a) * x / w)) x / Nx = (-vt) * a / w := by
  subst eNx
  have hder : HasDerivAt (fun x ↦ p0 * exp ((-a) * x / w)) _ x :=
    (((hasDerivAt_id' _).const_mul (-a)).div_const w).exp.const_mul p0
  rw [hder.deriv]
  field_simp

/-- With exponential doping and a linearly falling gap, the conduction-band edge divided by kT has the slope −(b + g)/w. -/
theorem conduction_band_slope_from_doping_and_gap (x w b g p0 c0 : ℝ) (hx : 0 < x) (hw : 0 < w) (hb : 0 < b) (hg : 0 < g) (hp0 : 0 < p0)
    (hc0 : 0 < c0) :
    deriv (fun x ↦ log p0 - b * x / w + c0 - g * x / w) x = (-(b + g)) / w := by
  have hder : HasDerivAt (fun x ↦ log p0 - b * x / w + c0 - g * x / w) _ x :=
    (((((hasDerivAt_id' _).const_mul b).div_const w).const_sub (log p0)).add_const c0).fun_sub (((hasDerivAt_id' _).const_mul g).div_const w)
  rw [hder.deriv]
  ring

/-- For the stated electron density profile, the drift flux with velocity d·a/w and the diffusion flux add up to phi at every position. -/
theorem electron_profile_satisfies_flux_equation (x w d a phi nx : ℝ) (hx : 0 < x) (hw : 0 < w) (hd : 0 < d) (ha : 0 < a) (hphi : 0 < phi)
    (enx : nx = phi * w / (a * d) * (1 - exp ((-a) * (1 - x / w)))) :
    d * a / w * nx - d * deriv (fun x ↦ phi * w / (a * d) * (1 - exp ((-a) * (1 - x / w)))) x = phi := by
  subst enx
  have hder : HasDerivAt (fun x ↦ phi * w / (a * d) * (1 - exp ((-a) * (1 - x / w)))) _ x :=
    (((((hasDerivAt_id' _).div_const w).const_sub 1).const_mul (-a)).exp.const_sub 1).const_mul (phi * w / (a * d))
  rw [hder.deriv]
  field_simp
  ring

/-- The stated expression for thp satisfies the mean arrival time equation: d times its x-derivative plus the drift velocity d·a/w times thp equals −1. -/
theorem arrival_time_derivative_satisfies_equation (x w d a thp : ℝ) (hx : 0 < x) (hw : 0 < w) (hd : 0 < d) (ha : 0 < a)
    (ethp : thp = (-(w / (a * d))) * (1 - exp ((-a) * x / w))) :
    d * deriv (fun x ↦ (-(w / (a * d))) * (1 - exp ((-a) * x / w))) x + d * a / w * thp = -1 := by
  subst ethp
  have hder : HasDerivAt (fun x ↦ (-(w / (a * d))) * (1 - exp ((-a) * x / w))) _ x :=
    ((((hasDerivAt_id' _).const_mul (-a)).div_const w).exp.const_sub 1).const_mul (-(w / (a * d)))
  rw [hder.deriv]
  field_simp
  ring

end ElectronTransportThroughAGradedTransistor
